# The energy of a real two-electron singlet in its natural orbitals

Take two electrons in a singlet state and two real orthonormal orbitals, labelled 0 and 1. Suppose that both electrons occupy orbital 0 with amplitude $a$, or both occupy orbital 1 with amplitude $b$, where $a^2+b^2=1$. Write $h_{pq}$ for the one-electron integrals and $(pr|qs)$ for the repulsion integrals, with electron 1 in the orbitals $p,r$ and electron 2 in $q,s$. The energy is

$$E = 2a^2h_{00}+2b^2h_{11}+a^2(00|00)+b^2(11|11)+ab\,[(01|01)+(10|10)].$$

The spin-summed one-particle density matrix is $\mathrm{diag}(2a^2,2b^2)$. Replacing $b$ by $-b$ leaves it unchanged, but the last term of the energy changes sign. The energy therefore changes by $-2ab\,[(01|01)+(10|10)]$, which is $-4ab\,(01|01)$ for the usual real integrals. The occupations fix the sizes of the amplitudes, and the energy also depends on their relative sign.

## From a symmetric amplitude to occupations and signs

For any finite number of orbitals, the spatial part of a real singlet is $\sum_{pq}C_{pq}\,\varphi_p(\mathbf r_1)\varphi_q(\mathbf r_2)$. The matrix $C$ is symmetric because the singlet spin function is antisymmetric, and normalisation reads $\mathrm{tr}(C^2)=1$. The density matrix is $2CC^{\mathsf T}$, the factor 2 coming from the sum over spin.

The claim is that an orthogonal matrix $U$ exists whose columns are orbitals in which $C=\mathrm{diag}(c)$ and $2CC^{\mathsf T}=\mathrm{diag}(n)$, with $n_k\ge 0$, $\sum_k n_k=2$ and $c_k=\pm\sqrt{n_k/2}$. In these orbitals

$$E=\sum_k n_k h_{kk}+\sum_{kl}c_kc_l\,(kl|kl).$$

Below, $p,q,r,s$ label the original orbitals and $k,l$ the new ones.

**Diagonalisation.** A real symmetric matrix has an orthonormal eigenbasis, so $C=U\,\mathrm{diag}(c)\,U^{\mathsf T}$, or in components $C_{pq}=\sum_k c_kU_{pk}U_{qk}$.

**Density.** Since $U^{\mathsf T}U=1$,

$$2CC^{\mathsf T}=2U\,\mathrm{diag}(c)\,U^{\mathsf T}U\,\mathrm{diag}(c)\,U^{\mathsf T}=U\,\mathrm{diag}(2c^2)\,U^{\mathsf T}.$$

Hence $n_k=2c_k^2\ge0$, which gives $c_k=\pm\sqrt{n_k/2}$. The trace gives $\sum_kn_k=2\,\mathrm{tr}(C^2)=2$.

**One-electron energy.** The term for electron 1 is $\sum_{pqr}C_{pq}h_{pr}C_{rq}=\mathrm{tr}(C^{\mathsf T}hC)$, and that for electron 2 is $\sum_{pqs}C_{pq}h_{qs}C_{ps}=\mathrm{tr}(ChC^{\mathsf T})$. Because $C$ is symmetric, both equal $\mathrm{tr}(ChC)$. Cyclicity of the trace then gives

$$\mathrm{tr}(ChC)=\mathrm{tr}\big(\mathrm{diag}(c)\,U^{\mathsf T}hU\,\mathrm{diag}(c)\big)=\sum_kc_k^2\,(U^{\mathsf T}hU)_{kk}.$$

The two terms together contribute $\sum_kn_kh_{kk}$, where $h_{kk}=(U^{\mathsf T}hU)_{kk}$.

**Repulsion energy.** Expanding both amplitudes gives

$$\sum_{pqrs}C_{pq}(pr|qs)C_{rs}=\sum_{kl}c_kc_l\sum_{pqrs}U_{pk}U_{rl}U_{qk}U_{sl}(pr|qs)=\sum_{kl}c_kc_l\,(kl|kl).$$

The integral $(kl|kl)$ couples the configuration with both electrons in $k$ to the one with both in $l$.

For density-matrix functionals of a real two-electron singlet over a finite orbital set, this shows what is left open once the occupations and a set of natural orbitals that also diagonalises $C$ are given: the relative signs of the nonzero $c_k$. An overall sign of $C$ does not change the state.

## Amplitude, Hamiltonian and density in Lean

The orbitals are indexed by a finite type `ι`, and the amplitude is a real matrix over it. Orthonormality of the original orbitals is built into the formulas, which contain no overlap matrix.

```lean
import Mathlib

open Matrix

namespace TwoElectronSinglet

noncomputable section

variable {ι : Type*} [Fintype ι]
```

The argument order `g p r q s` follows the charge-cloud notation $(pr|qs)$. The integrals are an arbitrary real array: neither permutational symmetry nor positivity is assumed.

```lean
/-- The electron repulsion acting on a pair amplitude: `G(C)_pq = ∑ (pr|qs) C_rs`,
where `g p r q s` is the integral `(pr|qs)`. -/
def repulsion (g : ι → ι → ι → ι → ℝ) (C : Matrix ι ι ℝ) : Matrix ι ι ℝ :=
  Matrix.of fun p q => ∑ r, ∑ s, g p r q s * C r s
```

The Hamiltonian acts on the first index of $C$ through `h`, on the second index through `h`, and on both through the repulsion.

```lean
/-- The two-electron Hamiltonian acting on a pair amplitude: `h` acts on each electron
in turn, and the repulsion acts on both. -/
def hamiltonian (h : Matrix ι ι ℝ) (g : ι → ι → ι → ι → ℝ) (C : Matrix ι ι ℝ) :
    Matrix ι ι ℝ :=
  Matrix.of fun p q => ∑ r, h p r * C r q + ∑ s, h q s * C p s + repulsion g C p q
```

The energy is the inner product of $C$ with $HC$. It is the expectation value when $C$ is normalised; otherwise it must be divided by $\sum_{pq}C_{pq}^2$. The constant nuclear repulsion is left out.

```lean
/-- The energy expression `⟨C, H C⟩` of a pair amplitude. -/
def energy (h : Matrix ι ι ℝ) (g : ι → ι → ι → ι → ℝ) (C : Matrix ι ι ℝ) : ℝ :=
  ∑ p, ∑ q, C p q * hamiltonian h g C p q
```

Spin appears only through the factor 2 in the density and, later, through the symmetry of $C$.

```lean
/-- The spin-summed one-particle density matrix `2 C Cᵀ`. -/
def density (C : Matrix ι ι ℝ) : Matrix ι ι ℝ := (2 : ℝ) • (C * Cᵀ)
```

The next definition is the four-index transformation. Its value `rotate g U k l k l` is the integral $(kl|kl)$ in the orbitals given by the columns of `U`.

```lean
/-- The two-electron integrals in the orbitals given by the columns of `U`. -/
def rotate (g : ι → ι → ι → ι → ℝ) (U : Matrix ι ι ℝ) (i j k l : ι) : ℝ :=
  ∑ p, ∑ r, ∑ q, ∑ s, U p i * U r j * U q k * U s l * g p r q s
```

The second one-electron term in `hamiltonian` is $Ch^{\mathsf T}$. For symmetric `h` it becomes $Ch$, and the Hamiltonian takes the compact form $hC+Ch+G(C)$. The proof compares entries and uses the symmetry of `h` once. The energy theorems below work from the definition and do not need this hypothesis.

```lean
/-- For a symmetric one-electron matrix `h`, the Hamiltonian acts on a pair amplitude
as `h C + C h + G(C)`. -/
theorem hamiltonian_eq (h : Matrix ι ι ℝ) (hh : h.IsSymm)
    (g : ι → ι → ι → ι → ℝ) (C : Matrix ι ι ℝ) :
    hamiltonian h g C = h * C + C * h + repulsion g C := by
  ext p q
  simp only [hamiltonian, Matrix.of_apply, Matrix.add_apply, Matrix.mul_apply]
  congr 2
  refine Finset.sum_congr rfl fun s _ => ?_
  rw [hh.apply s q, mul_comm]
```

## The pair energy as a reordered sum

The hand derivation moves the sums over $k,l$ past those over $p,q,r,s$ without comment. This lemma supplies the interchange, two indices at a time.

```lean
/-- Two pairs of orbital summations may be interchanged. -/
theorem sum_pairs_comm (f : ι → ι → ι → ι → ℝ) :
    ∑ a, ∑ b, ∑ x, ∑ y, f a b x y = ∑ x, ∑ y, ∑ a, ∑ b, f a b x y := by
  have push : ∀ F : ι → ι → ι → ℝ,
      ∑ a, ∑ x, ∑ y, F a x y = ∑ x, ∑ y, ∑ a, F a x y := fun F =>
    Finset.sum_comm.trans (Finset.sum_congr rfl fun x _ => Finset.sum_comm)
  exact (Finset.sum_congr rfl fun a _ => push (f a)).trans
    (push fun a x y => ∑ b, f a b x y)
```

In the following proof, `term` expands $C_{pq}$ and $C_{rs}$ in the new orbitals for fixed $p,q,r,s$. The `calc` chain carries the sums over $k$ and $l$ outwards in two moves, and the remaining inner sum is the definition of `rotate`. Only the expansion of $C$ is used here, so `U` need not be orthogonal.

```lean
/-- If `C_pq = ∑ c_k U_pk U_qk`, the repulsion energy is a double sum over orbital pairs,
`∑ c_k c_l (kl|kl)`, with the integrals taken in the orbitals `U`. -/
theorem repulsion_energy (g : ι → ι → ι → ι → ℝ) (C U : Matrix ι ι ℝ) (c : ι → ℝ)
    (hC : ∀ p q, C p q = ∑ k, c k * (U p k * U q k)) :
    ∑ p, ∑ q, C p q * repulsion g C p q =
      ∑ k, ∑ l, c k * c l * rotate g U k l k l := by
  -- expand both amplitudes in the orbitals U
  have term : ∀ p r q s, C p q * (g p r q s * C r s) =
      ∑ k, ∑ l, c k * c l * (U p k * U r l * U q k * U s l * g p r q s) := by
    intro p r q s
    rw [hC p q, hC r s, mul_left_comm, Finset.sum_mul_sum, Finset.mul_sum]
    refine Finset.sum_congr rfl fun k _ => ?_
    rw [Finset.mul_sum]
    refine Finset.sum_congr rfl fun l _ => ?_
    ring
  calc ∑ p, ∑ q, C p q * repulsion g C p q
      = ∑ p, ∑ r, ∑ q, ∑ s, ∑ k, ∑ l,
          c k * c l * (U p k * U r l * U q k * U s l * g p r q s) := by
        refine Finset.sum_congr rfl fun p _ => ?_
        simp only [repulsion, Matrix.of_apply, Finset.mul_sum, term]
        exact Finset.sum_comm
    _ = ∑ p, ∑ r, ∑ k, ∑ l, ∑ q, ∑ s,
          c k * c l * (U p k * U r l * U q k * U s l * g p r q s) :=
        Finset.sum_congr rfl fun p _ => Finset.sum_congr rfl fun r _ => sum_pairs_comm _
    _ = ∑ k, ∑ l, ∑ p, ∑ r, ∑ q, ∑ s,
          c k * c l * (U p k * U r l * U q k * U s l * g p r q s) := sum_pairs_comm _
    _ = ∑ k, ∑ l, c k * c l * rotate g U k l k l := by
        simp only [rotate, Finset.mul_sum]
```

## Density and one-electron energy from orthogonality

Now `U` is orthogonal, expressed by `Uᵀ * U = 1`. Within the proof, `hs` derives the symmetry of $C$ from its factorised form, and `hCC` is the step in which $U^{\mathsf T}U$ between the two diagonal matrices is replaced by the identity.

```lean
variable [DecidableEq ι]

/-- A pair amplitude `C = U diag(c) Uᵀ` with `U` orthogonal has the density matrix
`U diag(2c²) Uᵀ`. -/
theorem density_eq (C U : Matrix ι ι ℝ) (c : ι → ℝ) (hU : Uᵀ * U = 1)
    (hC : C = U * diagonal c * Uᵀ) :
    density C = U * diagonal (fun k => 2 * c k ^ 2) * Uᵀ := by
  have hs : Cᵀ = C := by
    rw [hC]
    simp [Matrix.transpose_mul, Matrix.mul_assoc]
  have hd : diagonal (fun k => 2 * c k ^ 2) = (2 : ℝ) • (diagonal c * diagonal c) := by
    rw [diagonal_mul_diagonal]
    ext i j
    by_cases hij : i = j
    · subst hij
      simp [pow_two]
    · simp [hij]
  have hCC : C * C = U * (diagonal c * diagonal c) * Uᵀ := by
    calc C * C = U * (diagonal c * (Uᵀ * U) * diagonal c) * Uᵀ := by
          rw [hC]
          simp only [Matrix.mul_assoc]
      _ = U * (diagonal c * diagonal c) * Uᵀ := by rw [hU, Matrix.mul_one]
  rw [density, hs, hCC, hd, Matrix.mul_smul, Matrix.smul_mul]
```

The energy theorem combines the one-electron and repulsion parts. The facts `h1` and `h2` write the two one-electron terms as traces, and `ht` evaluates their common value by cyclicity. The repulsion part comes from `repulsion_energy`. Normalisation plays no role at this stage.

```lean
/-- For `C = U diag(c) Uᵀ` with `U` orthogonal, the energy is
`∑ 2c_k² h_kk + ∑ c_k c_l (kl|kl)`, with all integrals in the orbitals `U`. -/
theorem energy_eq (h : Matrix ι ι ℝ) (g : ι → ι → ι → ι → ℝ) (C U : Matrix ι ι ℝ)
    (c : ι → ℝ) (hU : Uᵀ * U = 1) (hC : C = U * diagonal c * Uᵀ) :
    energy h g C = ∑ k, 2 * c k ^ 2 * (Uᵀ * h * U) k k +
      ∑ k, ∑ l, c k * c l * rotate g U k l k l := by
  have hs : Cᵀ = C := by
    rw [hC]
    simp [Matrix.transpose_mul, Matrix.mul_assoc]
  have hentry : ∀ p q, C p q = ∑ k, c k * (U p k * U q k) := by
    intro p q
    rw [hC, Matrix.mul_apply]
    simp only [mul_diagonal, transpose_apply]
    refine Finset.sum_congr rfl fun k _ => ?_
    ring
  -- the one-electron terms are traces
  have h1 : ∑ p, ∑ q, C p q * ∑ r, h p r * C r q = trace (Cᵀ * (h * C)) := by
    simp only [Matrix.trace, Matrix.diag_apply, Matrix.mul_apply, transpose_apply]
    exact Finset.sum_comm
  have h2 : ∑ p, ∑ q, C p q * ∑ s, h q s * C p s = trace (C * (h * Cᵀ)) := by
    simp only [Matrix.trace, Matrix.diag_apply, Matrix.mul_apply, transpose_apply]
  have ht : trace (C * (h * C)) = ∑ k, c k ^ 2 * (Uᵀ * h * U) k k := by
    calc trace (C * (h * C))
        = trace (U * (diagonal c * (Uᵀ * h * U) * diagonal c * Uᵀ)) := by
          rw [hC]
          simp only [Matrix.mul_assoc]
      _ = trace (diagonal c * (Uᵀ * h * U) * diagonal c) := by
          rw [Matrix.trace_mul_comm, Matrix.mul_assoc _ Uᵀ U, hU, Matrix.mul_one]
      _ = ∑ k, c k ^ 2 * (Uᵀ * h * U) k k := by
          simp only [Matrix.trace, Matrix.diag_apply, mul_diagonal, diagonal_mul]
          refine Finset.sum_congr rfl fun k _ => ?_
          ring
  simp only [energy, hamiltonian, Matrix.of_apply, mul_add, Finset.sum_add_distrib]
  rw [h1, h2, hs, ht, repulsion_energy g C U c hentry, ← Finset.sum_add_distrib]
  congr 1
  refine Finset.sum_congr rfl fun k _ => ?_
  ring
```

## Natural orbitals for every normalised amplitude

The main theorem assumes that $C$ is symmetric and that `trace (C * C) = 1`. It does not require $C$ to be an eigenstate of any Hamiltonian. The orbitals `U`, amplitudes `c` and occupations `n` are chosen before `h` and `g` appear, so a single choice serves all integrals.

The proof first obtains `U` and `c` from the spectral theorem; over the reals, Hermitian means symmetric and unitary means orthogonal. It then sets $n_k=2c_k^2$. The helper `hback` undoes the rotation and gives the two diagonal forms. The sign alternative comes from $\sqrt{c_k^2}=|c_k|$, and the electron count from the trace of the density matrix.

The theorem provides one suitable set of natural orbitals. When nonzero occupations are degenerate, another set that diagonalises the density matrix may fail to diagonalise $C$. For $C=\frac{1}{\sqrt2}\begin{pmatrix}0&1\\1&0\end{pmatrix}$ the density matrix is the identity, so the original orbitals already diagonalise it, yet $C$ is not diagonal in them.

```lean
/-- A normalised real symmetric pair amplitude has orthonormal orbitals in which it and its
density matrix are diagonal, with `c_k = ±√(n_k/2)`, `n_k ≥ 0` and `∑ n_k = 2`.
In these orbitals the energy is `∑ n_k h_kk + ∑ c_k c_l (kl|kl)`. -/
theorem natural_orbital_energy (C : Matrix ι ι ℝ) (hC : C.IsSymm)
    (hnorm : trace (C * C) = 1) :
    ∃ (U : Matrix ι ι ℝ) (c n : ι → ℝ), Uᵀ * U = 1 ∧
      Uᵀ * C * U = diagonal c ∧ Uᵀ * density C * U = diagonal n ∧
      (∀ k, 0 ≤ n k ∧ (c k = √(n k / 2) ∨ c k = -√(n k / 2))) ∧ ∑ k, n k = 2 ∧
      ∀ (h : Matrix ι ι ℝ) (g : ι → ι → ι → ι → ℝ),
        energy h g C = ∑ k, n k * (Uᵀ * h * U) k k +
          ∑ k, ∑ l, c k * c l * rotate g U k l k l := by
  -- spectral theorem for the amplitude
  obtain ⟨U, c, hU, hD⟩ : ∃ (U : Matrix ι ι ℝ) (c : ι → ℝ),
      Uᵀ * U = 1 ∧ C = U * diagonal c * Uᵀ := by
    have hA : C.IsHermitian := by
      rw [Matrix.IsHermitian, conjTranspose_eq_transpose_of_trivial]
      exact hC
    have hst : ∀ V : Matrix ι ι ℝ, Vᵀ = star V := fun V => by
      rw [star_eq_conjTranspose, conjTranspose_eq_transpose_of_trivial]
    refine ⟨hA.eigenvectorUnitary, hA.eigenvalues, ?_, ?_⟩
    · rw [hst]
      exact mem_unitaryGroup_iff'.mp hA.eigenvectorUnitary.2
    · rw [hst]
      have h := hA.spectral_theorem
      rw [Unitary.conjStarAlgAut_apply] at h
      exact h
  have hback : ∀ M : Matrix ι ι ℝ, Uᵀ * (U * M * Uᵀ) * U = M := by
    intro M
    calc Uᵀ * (U * M * Uᵀ) * U = (Uᵀ * U) * M * (Uᵀ * U) := by
          simp only [Matrix.mul_assoc]
      _ = M := by rw [hU, Matrix.one_mul, Matrix.mul_one]
  have hdens := density_eq C U c hU hD
  refine ⟨U, c, fun k => 2 * c k ^ 2, hU, ?_, ?_, ?_, ?_,
    fun h g => energy_eq h g C U c hU hD⟩
  · exact (congrArg (fun M => Uᵀ * M * U) hD).trans (hback _)
  · rw [hdens, hback]
  · intro k
    refine ⟨by positivity, ?_⟩
    rw [show 2 * c k ^ 2 / 2 = c k ^ 2 by ring, Real.sqrt_sq_eq_abs]
    rcases abs_choice (c k) with hk | hk
    · exact Or.inl hk.symm
    · right
      rw [hk, neg_neg]
  · -- normalisation fixes the number of electrons
    have htr : trace (density C) = 2 := by
      rw [density, hC.eq, trace_smul, hnorm, smul_eq_mul, mul_one]
    rw [hdens, Matrix.trace_mul_comm, ← Matrix.mul_assoc, hU, Matrix.one_mul,
      trace_diagonal] at htr
    exact htr
```

## Equal densities with different energies

The last theorem is the two-orbital example from the start, for arbitrary real $a$ and $b$. For an amplitude that is not normalised, the physical energy difference is the stated one divided by $a^2+b^2$. The two integrals $(01|01)$ and $(10|10)$ stay separate because `g` carries no symmetry. The proof checks the four entries of the density matrices and then expands the finite sums in the energies. The difference vanishes if either amplitude is zero or if the two integrals sum to zero; in all other cases the two states share a density matrix and differ in energy.

```lean
/-- In two orbitals, reversing the relative sign of the amplitudes `a` and `b` leaves the
density matrix unchanged and changes the energy by an exchange-integral term. -/
theorem relative_sign (a b : ℝ) (h : Matrix (Fin 2) (Fin 2) ℝ)
    (g : Fin 2 → Fin 2 → Fin 2 → Fin 2 → ℝ) :
    density !![a, 0; 0, b] = density !![a, 0; 0, -b] ∧
      energy h g !![a, 0; 0, b] - energy h g !![a, 0; 0, -b] =
        2 * a * b * (g 0 1 0 1 + g 1 0 1 0) := by
  constructor
  · ext i j
    simp only [density, Matrix.smul_apply, Matrix.mul_apply, Matrix.transpose_apply,
      Fin.sum_univ_two]
    fin_cases i <;> fin_cases j <;> simp
  · simp [energy, hamiltonian, repulsion, Fin.sum_univ_two]
    ring

end

end TwoElectronSinglet
```

```lean
#print axioms TwoElectronSinglet.hamiltonian_eq
#print axioms TwoElectronSinglet.natural_orbital_energy
#print axioms TwoElectronSinglet.relative_sign
```

```
'TwoElectronSinglet.hamiltonian_eq' depends on axioms: [propext, Classical.choice, Quot.sound]
'TwoElectronSinglet.natural_orbital_energy' depends on axioms: [propext, Classical.choice, Quot.sound]
'TwoElectronSinglet.relative_sign' depends on axioms: [propext, Classical.choice, Quot.sound]
```
